import Mathlib

/-!
# Two-point extrapolation of F12 energies to the basis-set limit

The second-order energy of a two-electron atom is computed with a term linear in the interelectronic distance and a partial-wave expansion saturated up to angular momentum L. With N = L + 1, the energy is modelled as en + kk/Nᵖ. Here en is the basis-set limit, counted from an energy zero low enough to make it positive, and kk > 0 is the coefficient of the error, with its own value for each p. The power is p = 3 for a fixed slope of the linear term different from 1/2, and p = 7 for the slope 1/2. The two basis sets have N = 3 and N = 4. F3 and F7 are the extrapolation factors 1/(1 − (3/4)ᵖ) for p = 3 and p = 7, which multiply the energy at N = 4 minus the energy at N = 3.
-/

open Real

namespace TwoPointExtrapolationOfFEnergies

/-- If the error of the energy is kk/N³, the two-point extrapolation from N = 3 and N = 4 with the factor F3 gives exactly the basis-set limit en. -/
theorem cubic_extrapolation_recovers_limit (en kk F3 : ℝ) (hen : 0 < en) (hkk : 0 < kk) (hne : 1 - (3 / 4) ^ 3 ≠ 0)
    (eF3 : F3 = 1 / (1 - (3 / 4) ^ 3)) :
    en + kk / 3 ^ 3 + F3 * (en + kk / 4 ^ 3 - (en + kk / 3 ^ 3)) = en := by
  subst eF3
  ring

/-- If the error of the energy is kk/N⁷, the two-point extrapolation from N = 3 and N = 4 with the factor F7 gives exactly the basis-set limit en. -/
theorem seventh_power_extrapolation_recovers_limit (en kk F7 : ℝ) (hen : 0 < en) (hkk : 0 < kk) (hne : 1 - (3 / 4) ^ 7 ≠ 0)
    (eF7 : F7 = 1 / (1 - (3 / 4) ^ 7)) :
    en + kk / 3 ^ 7 + F7 * (en + kk / 4 ^ 7 - (en + kk / 3 ^ 7)) = en := by
  subst eF7
  ring

end TwoPointExtrapolationOfFEnergies
